import Mathlib

/-!
# Strain ratios and elastic energy of a cubic film on (001) and (111)

A single-crystal cubic film, homogeneous and linearly elastic, is under a small equibiaxial in-plane strain ee, counted from its stress-free lattice. Its upper surface carries no traction. C11, C12 and C44 are the stiffnesses of the film, and S = C11 + 2·C12. The strain along the film normal is −2·(C12/C11)·ee for a (001) film and −p111s·ee for a (111) film, so p111s is minus the ratio of normal to in-plane strain on (111). Its expression in the stiffnesses, p111s = (2·C11 + 4·C12 − 4·C44)/(C11 + 2·C12 + 4·C44), is a premise here. The stiffnesses and ee are taken as positive.
-/

open Real

namespace StrainRatiosAndElasticEnergyOf

/-- For a (001) film with normal strain −2·(C12/C11)·ee, the elastic energy per volume divided by the square of the in-plane strain equals (C11 − C12)·S/C11. -/
theorem energy_density_div_strain_sq_001 (C11 C12 ee S : ℝ) (hC11 : 0 < C11) (hC12 : 0 < C12) (hee : 0 < ee)
    (eS : S = C11 + 2 * C12) :
    (C11 * (2 * ee ^ 2 + ((-2) * C12 / C11 * ee) ^ 2) / 2 + C12 * (ee ^ 2 + 2 * ee * ((-2) * C12 / C11 * ee))) / ee ^ 2 = (C11 - C12) * S / C11 := by
  subst eS
  field_simp
  ring

/-- For a (111) film with normal strain −p111s·ee, the elastic energy per volume divided by the square of the in-plane strain equals 6·C44·S/(S + 4·C44). -/
theorem energy_density_div_strain_sq_111 (C11 C12 C44 ee S p111s : ℝ) (hC11 : 0 < C11) (hC12 : 0 < C12) (hC44 : 0 < C44)
    (hee : 0 < ee) (eS : S = C11 + 2 * C12)
    (ep111s : p111s = (2 * C11 + 4 * C12 - 4 * C44) / (C11 + 2 * C12 + 4 * C44)) :
    (C11 * 3 * ((2 * ee + (-p111s) * ee) / 3) ^ 2 / 2 + 3 * C12 * ((2 * ee + (-p111s) * ee) / 3) ^ 2 + 6 * C44 * (((-p111s) * ee - ee) / 3) ^ 2) / ee ^ 2 = 6 * C44 * S / (S + 4 * C44) := by
  subst ep111s eS
  field_simp
  ring

/-- One plus the strain ratio p111s of the (111) film equals 3·S/(S + 4·C44). -/
theorem one_add_strain_ratio_111 (C11 C12 C44 S p111s : ℝ) (hC11 : 0 < C11) (hC12 : 0 < C12) (hC44 : 0 < C44)
    (eS : S = C11 + 2 * C12)
    (ep111s : p111s = (2 * C11 + 4 * C12 - 4 * C44) / (C11 + 2 * C12 + 4 * C44)) :
    1 + p111s = 3 * S / (S + 4 * C44) := by
  subst ep111s eS
  field_simp
  ring

/-- If the film is elastically isotropic, with C11 = C12 + 2·C44, the expression for the (111) strain ratio equals the (001) ratio 2·C12/C11. -/
theorem strain_ratios_eq_of_isotropic (C12 C44 : ℝ) (hC12 : 0 < C12) (hC44 : 0 < C44) :
    (2 * (C12 + 2 * C44) + 4 * C12 - 4 * C44) / (C12 + 2 * C44 + 2 * C12 + 4 * C44) = 2 * C12 / (C12 + 2 * C44) := by
  field_simp
  ring

end StrainRatiosAndElasticEnergyOf
